import Mathlib

/-!
# Gaussian exponent in the two-electron repulsion integral for Rys quadrature

In a repulsion integral over Gaussian orbitals, each electron's orbital product carries one Gaussian, with exponent p > 0 and centre P for the first electron, and q > 0 and Q for the second. The Coulomb kernel 1/|r − r′| is a superposition of Gaussians exp(−u²|r − r′|²). Along x, put x1 = x − Px, x2 = x′ − Qx and X = Px − Qx (taken positive here). At fixed u the exponential factor is exp(−E), with E = p·x1² + q·x2² + u²(x1 − x2 + X)². The part of E quadratic in (x1, x2) has the matrix M = [[p + u², −u²], [−u², q + u²]], with determinant (p + q)(ρ + u²), where ρ = pq/(p + q). The variable s = u²/(ρ + u²) replaces u, so u² = ρs/(1 − s). The theorems assume s > 0 and s ≠ 1.
-/

open Real

namespace GaussianExponentInTheTwoElectron

/-- With u² = ρs/(1 − s), the determinant expression (p + q)(ρ + u²) equals pq/(1 − s). -/
theorem determinant_in_rys_variable (p q s : ℝ) (hp : 0 < p) (hq : 0 < q) (hs : 0 < s) (hne : 1 - s ≠ 0) :
    (p + q) * (p * q / (p + q) + p * q / (p + q) * s / (1 - s)) = p * q / (1 - s) := by
  field_simp
  ring

/-- With u² = ρs/(1 − s), the exponent E equals ρsX² plus the quadratic form of M in the shifted coordinates x1 − μ₁ and x2 − μ₂, where μ₁ = −qsX/(p + q) and μ₂ = psX/(p + q). -/
theorem gaussian_exponent_completed_square (p q X x1 x2 s : ℝ) (hp : 0 < p) (hq : 0 < q) (hX : 0 < X) (hs : 0 < s) (hne : 1 - s ≠ 0) :
    p * x1 ^ 2 + q * x2 ^ 2 + p * q / (p + q) * s / (1 - s) * (x1 - x2 + X) ^ 2 = p * q / (p + q) * s * X ^ 2 + p * (x1 + q * s * X / (p + q)) ^ 2 + q * (x2 - p * s * X / (p + q)) ^ 2 + p * q / (p + q) * s / (1 - s) * (x1 + q * s * X / (p + q) - (x2 - p * s * X / (p + q))) ^ 2 := by
  field_simp
  ring

end GaussianExponentInTheTwoElectron
